import Mathlib

/-!
# Hashin–Shtrikman and Wiener bounds for the conductivity of a two-phase mixture

A periodic mixture in d dimensions consists of a phase of conductivity s and a better conducting phase of conductivity s + u, which has the volume fraction f. For an isotropic mixture, low and upp are the lower and upper Hashin–Shtrikman bounds on the effective conductivity.

The comparison medium is uniform, with conductivity s for the lower estimate and s + u for the upper one. The trial polarisation is uniform within the phase that differs from this medium and zero in the other phase. Let p be its signed amplitude along a unit mean field. Averaged over d orthogonal field directions, the lower estimate is s + f(2p − p²(1/u + (1 − f)/(d s))), and the upper one is s + u + (1 − f)(2p + p²(1/u − f/(d(s + u)))).

The volume average of the conductivity is av, and st is this average with the two volume fractions exchanged.
-/

open Real

namespace HashinShtrikmanAndWienerBoundsFor

/-- At the polarisation amplitude p = 1/(1/u + (1 − f)/(d s)), the lower estimate equals the lower Hashin–Shtrikman bound. -/
theorem lower_estimate_at_chosen_amplitude_eq_lower_hashin_shtrikman_bound (s u f d low : ℝ) (hs : 0 < s) (hu : 0 < u) (hf : 0 < f) (hd : 0 < d)
    (hne : 1 / u + (1 - f) / (d * s) ≠ 0) (elow : low = s + f / (1 / u + (1 - f) / (d * s))) :
    s + f * (2 * (1 / (1 / u + (1 - f) / (d * s))) - (1 / (1 / u + (1 - f) / (d * s))) ^ 2 * (1 / u + (1 - f) / (d * s))) = low := by
  subst elow
  field_simp
  ring

/-- At the polarisation amplitude p = −1/(1/u − f/(d(s + u))), the upper estimate equals the upper Hashin–Shtrikman bound. -/
theorem upper_estimate_at_chosen_amplitude_eq_upper_hashin_shtrikman_bound (s u f d upp : ℝ) (hs : 0 < s) (hu : 0 < u) (hf : 0 < f) (hd : 0 < d)
    (hne : (-1) / u + f / (d * (s + u)) ≠ 0) (hne1 : 1 / u - f / (d * (s + u)) ≠ 0)
    (eupp : upp = s + u + (1 - f) / ((-1) / u + f / (d * (s + u)))) :
    s + u + (1 - f) * (2 * ((-1) / (1 / u - f / (d * (s + u)))) + ((-1) / (1 / u - f / (d * (s + u)))) ^ 2 * (1 / u - f / (d * (s + u)))) = upp := by
  subst eupp
  grind

/-- The lower Wiener bound, which is the harmonic volume average of the conductivity, equals the ordinary volume average av minus f(1 − f)u²/st. -/
theorem lower_wiener_bound_eq_mean_sub_contrast_term (s u f av st : ℝ) (hs : 0 < s) (hu : 0 < u) (hf : 0 < f)
    (hne : (1 - f) / s + f / (s + u) ≠ 0) (hne1 : st ≠ 0) (eav : av = s + f * u)
    (est : st = f * s + (1 - f) * (s + u)) :
    1 / ((1 - f) / s + f / (s + u)) = av - f * (1 - f) * u ^ 2 / st := by
  subst est eav
  grind

end HashinShtrikmanAndWienerBoundsFor
